import Mathlib

/-!
# Scaling of the dispersion coefficients of two shallow donors with permittivity and carrier mass

Two neutral shallow donors in a semiconductor, a distance R apart, attract each other by dispersion. Each is a fixed core of charge +e with one 1s electron of isotropic mass y·mₑ, and a constant relative permittivity x screens every Coulomb interaction. Both x and y are positive. Overlap, exchange and retardation are neglected.

The donor radius is a = x/y in Bohr radii, and the donor energy unit is ℰ = y/x² in hartrees. In units of a and ℰ the pair is equivalent to two hydrogen atoms, whose dispersion coefficients c₆ and c₈ depend on neither x nor y. Truncated after two terms, the interaction energy is U = −C₆/R⁶ − C₈/R⁸, with C₆ = c₆ℰa⁶ and C₈ = c₈ℰa⁸. Taking these relations as premises, the theorems simplify the scale factors ℰa⁶ and ℰa⁸ in atomic units.
-/

open Real

namespace ScalingOfTheDispersionCoefficientsOf

/-- The scale factor ℰa⁶ of C₆, the donor energy unit y/x² times the sixth power of the donor radius x/y, equals x⁴/y⁵: the fourth power of the relative permittivity over the fifth power of the relative carrier mass. -/
theorem c6_scale_factor_eq_permittivity_pow_four_div_mass_pow_five (x y : ℝ) (hx : 0 < x) (hy : 0 < y) :
    y / x ^ 2 * (x / y) ^ 6 = x ^ 4 / y ^ 5 := by
  field_simp

/-- The scale factor ℰa⁸ of C₈, the donor energy unit y/x² times the eighth power of the donor radius x/y, equals x⁶/y⁷: the sixth power of the relative permittivity over the seventh power of the relative carrier mass. -/
theorem c8_scale_factor_eq_permittivity_pow_six_div_mass_pow_seven (x y : ℝ) (hx : 0 < x) (hy : 0 < y) :
    y / x ^ 2 * (x / y) ^ 8 = x ^ 6 / y ^ 7 := by
  field_simp

end ScalingOfTheDispersionCoefficientsOf
